import Mathlib

/-!
# Hydrogen reduction front in a silicon-germanium oxide

Hydrogen diffuses from the gas-side surface into a mixed silicon-germanium oxide and reduces its germanium at a sharp front, with two H₂ molecules consumed per Ge atom. Concentration profiles in the reduced layer are taken as linear, and dissolved concentrations as small beside 2·y·N. D is the diffusivity of dissolved H₂, C0 its constant concentration just inside the surface, N the number of cations (Si plus Ge) per volume, y the Ge fraction of these cations, and t the time since the start of reduction.

The front depth is zlaw for a fast, irreversible reaction, zk for an irreversible reaction with flux k times the H₂ concentration at the front, and zw for local equilibrium there. In the equilibrium case, Ci is the H₂ concentration at the front, Keq the ratio of water to H₂ concentration there, and Dw the diffusivity of water, whose concentration at the surface is zero.
-/

open Real

namespace HydrogenReductionFrontInASilicon

/-- For the square-root depth law zlaw, the rate of H₂ consumption per area by the advancing front equals the diffusion flux D·C0/zlaw. -/
theorem parabolic_depth_satisfies_front_balance (t D C0 y N zlaw : ℝ) (ht : 0 < t) (hD : 0 < D) (hC0 : 0 < C0) (hy : 0 < y) (hN : 0 < N)
    (ezlaw : zlaw = √(D * C0 * t / (y * N))) :
    2 * y * N * deriv (fun t ↦ √(D * C0 * t / (y * N))) t = D * C0 / zlaw := by
  subst ezlaw
  have hder : HasDerivAt (fun t ↦ √(D * C0 * t / (y * N))) _ t :=
    (((hasDerivAt_id' _).const_mul (D * C0)).div_const (y * N)).sqrt (by positivity)
  rw [hder.deriv]
  field_simp

/-- For the depth zk, the rate of H₂ consumption per area by the advancing front equals the finite-rate reaction flux k·C0/(1 + k·zk/D). -/
theorem finite_rate_depth_satisfies_front_balance (t D C0 y N k zk : ℝ) (ht : 0 < t) (hD : 0 < D) (hC0 : 0 < C0) (hy : 0 < y) (hN : 0 < N)
    (hk : 0 < k) (hne : 1 + k * zk / D ≠ 0)
    (ezk : zk = (-D) / k + √((D / k) ^ 2 + D * C0 * t / (y * N))) :
    2 * y * N * deriv (fun t ↦ (-D) / k + √((D / k) ^ 2 + D * C0 * t / (y * N))) t = k * C0 / (1 + k * zk / D) := by
  subst ezk
  have hder : HasDerivAt (fun t ↦ (-D) / k + √((D / k) ^ 2 + D * C0 * t / (y * N))) _ t :=
    (((((hasDerivAt_id' _).const_mul (D * C0)).div_const (y * N)).const_add ((D / k) ^ 2)).sqrt (by positivity)).const_add ((-D) / k)
  rw [hder.deriv]
  field_simp
  ring

/-- With the stated H₂ concentration Ci at the front and the water concentration Keq·Ci there, diffusivity times concentration difference across the reduced layer is the same for water and H₂. -/
theorem equilibrium_front_concentration_balances_water_and_hydrogen_fluxes (D C0 Keq Dw Ci : ℝ) (hD : 0 < D) (hC0 : 0 < C0) (hKeq : 0 < Keq) (hDw : 0 < Dw)
    (eCi : Ci = D * C0 / (D + Keq * Dw)) :
    Dw * Keq * Ci = D * (C0 - Ci) := by
  subst eCi
  field_simp
  ring

/-- For the depth zw, the rate of H₂ consumption per area by the advancing front equals the diffusion flux driven by the concentration difference C0 − Ci across the reduced layer. -/
theorem equilibrium_depth_satisfies_front_balance (t D C0 y N Keq Dw Ci zw : ℝ) (ht : 0 < t) (hD : 0 < D) (hC0 : 0 < C0) (hy : 0 < y)
    (hN : 0 < N) (hKeq : 0 < Keq) (hDw : 0 < Dw) (eCi : Ci = D * C0 / (D + Keq * Dw))
    (ezw : zw = √(D * C0 * t / (y * N) * Keq * Dw / (D + Keq * Dw))) :
    2 * y * N * deriv (fun t ↦ √(D * C0 * t / (y * N) * Keq * Dw / (D + Keq * Dw))) t = D * (C0 - Ci) / zw := by
  subst ezw eCi
  have hder : HasDerivAt (fun t ↦ √(D * C0 * t / (y * N) * Keq * Dw / (D + Keq * Dw))) _ t :=
    ((((((hasDerivAt_id' _).const_mul (D * C0)).div_const (y * N)).mul_const Keq).mul_const Dw).div_const (D + Keq * Dw)).sqrt (by positivity)
  rw [hder.deriv]
  field_simp
  ring

end HydrogenReductionFrontInASilicon
